import Mathlib

/-!
# Interstitial undersaturation in carbon-rich silicon: crossovers and diffusivities

Mobile carbon leaving a carbon-rich silicon layer removes excess atoms; self-interstitial inflow and vacancy outflow compensate. Assume planar geometry, constant transport coefficients, quasi-steady defects, locally equilibrated reactions, a carbon-free front surface at defect equilibrium, and no net excess-atom flux through the back.

C_I, C_V and C_C are the interstitial, vacancy and substitutional carbon concentrations, and D_I, D_V and D_C the diffusivities; stars mark point-defect equilibrium. Define r = D_C*·C_C/(D_I·C_I*) and v = D_V·C_V*/(D_I·C_I*).

The interstitial saturation S = C_I/C_I* obeys the flux balance rS = (1−S)+v(1/S−1), whose terms are carbon outflow, interstitial inflow and vacancy outflow. Its positive root is S = (1−v+√((1+v)²+4vr))/(2(1+r)); the inverse relation is r = (1/S−1)(1+v/S).

Interstitials carry a fraction f of tracer arsenic's equilibrium diffusivity, vacancies the rest; GA = fS+(1−f)/S is arsenic's diffusivity relative to equilibrium. The effective carbon diffusivity satisfies D_eff/D_C* = S(S²+v)/((1+r)S²+v). The theorems take these formulas as given.
-/

open Real

namespace InterstitialUndersaturationInCarbonRichSilicon

/-- Without vacancy transport (v = 0) and for r > 0, the positive root for the interstitial saturation reduces to 1/(1+r). -/
theorem saturation_without_vacancy_transport (r : ℝ) (hr : 0 < r) :
    (1 - 0 + √((1 + 0) ^ 2 + 4 * 0 * r)) / (2 * (1 + r)) = 1 / (1 + r) := by
  grind

/-- At interstitial saturation S = 1/2, the inverse relation gives r = 1+2v. -/
theorem carbon_ratio_at_half_saturation (v : ℝ) (hv : 0 < v) :
    (1 / (1 / 2) - 1) * (1 + v / (1 / 2)) = 1 + 2 * v := by
  ring

/-- For v > 0, the inverse relation gives r = 2(1−v)/v at S = v, where the vacancy and interstitial terms of the flux balance are equal. -/
theorem carbon_ratio_at_vacancy_crossover (v : ℝ) (hv : 0 < v) :
    (1 / v - 1) * (1 + v / v) = 2 * (1 - v) / v := by
  field_simp
  ring

/-- For v > 0, the vacancy crossover value r = 2(1−v)/v minus the half-saturation value r = 1+2v equals (1−2v)(2+v)/v. -/
theorem gap_between_vacancy_crossover_and_half_saturation (v : ℝ) (hv : 0 < v) :
    2 * (1 - v) / v - (1 + 2 * v) = (1 - 2 * v) * (2 + v) / v := by
  field_simp
  ring

/-- With S the positive root of the flux balance, the relative change of the arsenic diffusivity from equilibrium factorizes as GA − 1 = (1−S)(1−f−fS)/S. -/
theorem arsenic_diffusivity_change_factorizes (r v f S GA : ℝ) (hr : 0 < r) (hv : 0 < v) (hf : 0 < f) (hne : S ≠ 0)
    (eS : S = (1 - v + √((1 + v) ^ 2 + 4 * v * r)) / (2 * (1 + r)))
    (eGA : GA = f * S + (1 - f) / S) :
    GA - 1 = (1 - S) * (1 - f - f * S) / S := by
  subst eGA eS
  grind

/-- For v > 0, f > 0 and f ≠ 1, the inverse relation gives r = (2f−1)(1−f+vf)/(1−f)² at S = (1−f)/f, where the factor 1−f−fS of GA − 1 vanishes. -/
theorem carbon_ratio_at_arsenic_crossover (v f : ℝ) (hv : 0 < v) (hf : 0 < f) (hne : (1 - f) / f ≠ 0) (hne1 : (1 - f) ^ 2 ≠ 0) :
    (1 / ((1 - f) / f) - 1) * (1 + v / ((1 - f) / f)) = (2 * f - 1) * (1 - f + v * f) / (1 - f) ^ 2 := by
  grind

/-- Without vacancy transport (v = 0) and for r > 0, the expression for D_eff/D_C*, evaluated at the positive root of the flux balance, equals 1/(1+r)². -/
theorem carbon_diffusivity_without_vacancy_transport (r : ℝ) (hr : 0 < r)
    (hne : (1 + r) * ((1 - 0 + √((1 + 0) ^ 2 + 4 * 0 * r)) / (2 * (1 + r))) ^ 2 + 0 ≠ 0) :
    (1 - 0 + √((1 + 0) ^ 2 + 4 * 0 * r)) / (2 * (1 + r)) * (((1 - 0 + √((1 + 0) ^ 2 + 4 * 0 * r)) / (2 * (1 + r))) ^ 2 + 0) / ((1 + r) * ((1 - 0 + √((1 + 0) ^ 2 + 4 * 0 * r)) / (2 * (1 + r))) ^ 2 + 0) = 1 / (1 + r) ^ 2 := by
  grind

end InterstitialUndersaturationInCarbonRichSilicon
